import Mathlib

/-!
# Silicon–germanium tie line: coexisting compositions and the sensitivity of the latent heat

A model Si–Ge melt and crystal coexist at fixed pressure and temperature T. Both are ideal solutions, and each pure component has a melting point Tᵢ and a temperature-independent latent heat Lᵢ and entropy of fusion. Equal chemical potentials make each component's solid-to-liquid ratio of mole fractions equal to its segregation coefficient exp[(Lᵢ/R)(1/T − 1/Tᵢ)], where R is the gas constant.

The symbols p and q are the segregation coefficients of silicon and germanium. The silicon mole fraction is then (1 − q)/(p − q) in the liquid and p(1 − q)/(p − q) in the solid.

The symbols x and y are the silicon mole fractions of the liquid and the solid, tt is T, and tm is silicon's melting point. LSsym = log(y/x)/(1/tt − 1/tm) is silicon's molar latent heat inferred from the tie line, divided by R; log is the natural logarithm.
-/

open Real

namespace SiliconGermaniumTieLineCoexistingCompositions

/-- With silicon mole fractions (1 − q)/(p − q) in the liquid and p(1 − q)/(p − q) in the solid, the solid-to-liquid ratio of the germanium mole fractions equals q. -/
theorem germanium_fraction_ratio_eq_segregation_coefficient (p q : ℝ) (hp : 0 < p) (hq : 0 < q) (hne : 1 - (1 - q) / (p - q) ≠ 0) (hne1 : p - q ≠ 0) :
    (1 - p * (1 - q) / (p - q)) / (1 - (1 - q) / (p - q)) = q := by
  grind

/-- At fixed solid composition and temperatures, the derivative of the inferred L_Si/R with respect to the liquid's silicon fraction x, divided by L_Si/R, is −1/(x log(y/x)). -/
theorem silicon_latent_heat_relative_sensitivity_to_liquid_fraction (x y tt tm LSsym : ℝ) (hx : 0 < x) (hy : 0 < y) (htt : 0 < tt) (htm : 0 < tm)
    (hne : 1 / tt - 1 / tm ≠ 0) (hne1 : LSsym ≠ 0) (hne2 : x * log (y / x) ≠ 0)
    (eLSsym : LSsym = log (y / x) / (1 / tt - 1 / tm)) :
    deriv (fun x ↦ log (y / x) / (1 / tt - 1 / tm)) x / LSsym = (-1) / (x * log (y / x)) := by
  subst eLSsym
  have hder : HasDerivAt (fun x ↦ log (y / x) / (1 / tt - 1 / tm)) _ x :=
    (((hasDerivAt_const _ y).fun_div (hasDerivAt_id' _) (by positivity)).log (by positivity)).div_const (1 / tt - 1 / tm)
  rw [hder.deriv]
  grind

/-- At fixed liquid composition and temperatures, the derivative of the inferred L_Si/R with respect to the solid's silicon fraction y, divided by L_Si/R, is 1/(y log(y/x)). -/
theorem silicon_latent_heat_relative_sensitivity_to_solid_fraction (x y tt tm LSsym : ℝ) (hx : 0 < x) (hy : 0 < y) (htt : 0 < tt) (htm : 0 < tm)
    (hne : 1 / tt - 1 / tm ≠ 0) (hne1 : LSsym ≠ 0) (hne2 : y * log (y / x) ≠ 0)
    (eLSsym : LSsym = log (y / x) / (1 / tt - 1 / tm)) :
    deriv (fun y ↦ log (y / x) / (1 / tt - 1 / tm)) y / LSsym = 1 / (y * log (y / x)) := by
  subst eLSsym
  have hder : HasDerivAt (fun y ↦ log (y / x) / (1 / tt - 1 / tm)) _ y :=
    (((hasDerivAt_id' _).div_const x).log (by positivity)).div_const (1 / tt - 1 / tm)
  rw [hder.deriv]
  grind

end SiliconGermaniumTieLineCoexistingCompositions
